import Mathlib

/-!
# Algebraic steps for the Wigner function: parity phase, purity and the 0–0 Franck–Condon exponent

The setting is the Wigner function W of one Cartesian degree of freedom; hb is ħ. Parity about the phase-space point with position x and momentum p sends ψ(q) to exp(2ip(q−x)/ħ) ψ(2x−q), and y is the separation variable in the Fourier integral defining W. A mixture of harmonic oscillator states has weight 1−eta in the ground level and eta in the first excited level; its purity is 2πħ∬W² dx dp. For the 0–0 Franck–Condon factor, a neutral molecule and its ion (such as N₂ and N₂⁺) are modelled as harmonic oscillators of equal reduced mass μ. There x is the bond length minus its neutral equilibrium value, and the ion's minimum lies at x = dd. The lengths sa (neutral) and sb (ion) are √(ħ/μω), each with its own angular frequency ω.
-/

open Real

namespace AlgebraicStepsForTheWignerFunction

/-- For positive x and hb, substituting q = x − y/2 in the parity phase 2p(q − x)/hb gives −py/hb, the phase in the Wigner integral. -/
theorem parity_phase_eq_wigner_phase (x hb y p : ℝ) (hx : 0 < x) (hhb : 0 < hb) :
    2 * p * (x - y / 2 - x) / hb = (-p) * y / hb := by
  ring

/-- For positive eta, the three terms (1 − 2·eta)², 2·eta·(1 − 2·eta) and 2·eta² from the mixture's purity integral add up to the sum of the squared weights, (1 − eta)² + eta². -/
theorem purity_terms_eq_sum_of_squared_weights (eta : ℝ) (heta : 0 < eta) :
    (1 - 2 * eta) ^ 2 + 2 * eta * (1 - 2 * eta) + 2 * eta ^ 2 = (1 - eta) ^ 2 + eta ^ 2 := by
  ring

/-- For positive x, sa, sb and dd, the sum x²/sa² + (x − dd)²/sb² in the exponent of the product of the two ground-state Gaussians equals L²/(sa²·sb²) · (x − dd·sa²/L²)² + dd²/L², where L² = sa² + sb². -/
theorem franck_condon_exponent_complete_square (x sa sb dd : ℝ) (hx : 0 < x) (hsa : 0 < sa) (hsb : 0 < sb) (hdd : 0 < dd) :
    x ^ 2 / sa ^ 2 + (x - dd) ^ 2 / sb ^ 2 = (sa ^ 2 + sb ^ 2) / (sa ^ 2 * sb ^ 2) * (x - dd * sa ^ 2 / (sa ^ 2 + sb ^ 2)) ^ 2 + dd ^ 2 / (sa ^ 2 + sb ^ 2) := by
  field_simp
  ring

end AlgebraicStepsForTheWignerFunction
